import Mathlib

/-!
# Surfactant depletion by wall adsorption in a narrow closed slot

A deep, closed slot is filled with dilute surfactant solution. Its two initially bare walls adsorb by Langmuir kinetics; uptake by the meniscus is neglected. The gap is ds, the filling concentration cz, and the uniform concentration in the liquid u. Conservation gives each wall the coverage ds·(cz−u)/2. Ms is the capacity per wall area, Ks the Langmuir constant, ko the desorption coefficient and ko·Ks the adsorption coefficient.

The equilibrium concentration cr is the positive root of P(u) = Ks·u²+Bs·u−cz, where Bs = 1+2·Ms·Ks/ds−Ks·cz and the discriminant is Ds = Bs²+4·Ks·cz.

In the time-dependent solution, cp stands for the positive root, −q for the negative root, ex for the initial excess cz−cp, rs for ex/(ex+cp+q), and ut for the concentration at time t.
-/

open Real

namespace SurfactantDepletionByWallAdsorptionIn

/-- The net Langmuir adsorption rate at wall coverage ds·(cz−u)/2, multiplied by −2/ds to convert it into a rate of change of concentration, equals −ko·P(u). -/
theorem langmuir_rate_with_conservation_eq_quadratic (u cz Ks Ms ds ko : ℝ) (hu : 0 < u) (hcz : 0 < cz) (hKs : 0 < Ks) (hMs : 0 < Ms)
    (hds : 0 < ds) (hko : 0 < ko) :
    (-(2 / ds)) * (ko * Ks * u * (Ms - ds * (cz - u) / 2) - ko * ds * (cz - u) / 2) = (-ko) * (Ks * u ^ 2 + (1 + 2 * Ms * Ks / ds - Ks * cz) * u - cz) := by
  field_simp
  ring

/-- The curve ut = (cp+q·rs·exp(−λt))/(1−rs·exp(−λt)), with λ = ko·Ks·(cp+q), has time derivative −ko·Ks·(ut−cp)·(ut+q) at any t > 0 where its denominator is nonzero. -/
theorem concentration_curve_satisfies_factored_rate_equation (Ks ko t q cp ex rs ut : ℝ) (hKs : 0 < Ks) (hko : 0 < ko) (ht : 0 < t) (hq : 0 < q)
    (hcp : 0 < cp) (hex : 0 < ex) (hne : 1 - rs * exp ((-ko) * Ks * (cp + q) * t) ≠ 0)
    (hne1 : 1 - ex / (ex + cp + q) * exp ((-ko) * Ks * (cp + q) * t) ≠ 0)
    (ers : rs = ex / (ex + cp + q))
    (eut : ut = (cp + q * rs * exp ((-ko) * Ks * (cp + q) * t)) / (1 - rs * exp ((-ko) * Ks * (cp + q) * t))) :
    deriv (fun t ↦ (cp + q * (ex / (ex + cp + q)) * exp ((-ko) * Ks * (cp + q) * t)) / (1 - ex / (ex + cp + q) * exp ((-ko) * Ks * (cp + q) * t))) t = (-ko) * Ks * (ut - cp) * (ut + q) := by
  subst eut ers
  have hder : HasDerivAt (fun t ↦ (cp + q * (ex / (ex + cp + q)) * exp ((-ko) * Ks * (cp + q) * t)) / (1 - ex / (ex + cp + q) * exp ((-ko) * Ks * (cp + q) * t))) _ t :=
    ((((hasDerivAt_id' _).const_mul ((-ko) * Ks * (cp + q))).exp.const_mul (q * (ex / (ex + cp + q)))).const_add cp).fun_div ((((hasDerivAt_id' _).const_mul ((-ko) * Ks * (cp + q))).exp.const_mul (ex / (ex + cp + q))).const_sub 1) hne1
  rw [hder.deriv]
  grind

/-- Ks·u times the vacant wall capacity per liquid volume, 2·Ms/ds−cz+u, minus the adsorbed amount per liquid volume, cz−u, equals P(u). -/
theorem site_balance_eq_equilibrium_quadratic (u cz Ks Ms ds Bs : ℝ) (hu : 0 < u) (hcz : 0 < cz) (hKs : 0 < Ks) (hMs : 0 < Ms)
    (hds : 0 < ds) (eBs : Bs = 1 + 2 * Ms * Ks / ds - Ks * cz) :
    Ks * u * (2 * Ms / ds - cz + u) - (cz - u) = Ks * u ^ 2 + Bs * u - cz := by
  subst eBs
  ring

/-- At fixed cz, Ks and Ms, the derivative of the equilibrium concentration cr = 2·cz/(Bs+√Ds) with respect to the gap ds is 2·Ms·Ks·cr/(ds²·√Ds). -/
theorem deriv_equilibrium_concentration_wrt_gap (cz Ks Ms ds Bs Ds cr : ℝ) (hcz : 0 < cz) (hKs : 0 < Ks) (hMs : 0 < Ms) (hds : 0 < ds)
    (hne : Bs + √Ds ≠ 0)
    (hne1 : 1 + 2 * Ms * Ks / ds - Ks * cz + √((1 + 2 * Ms * Ks / ds - Ks * cz) ^ 2 + 4 * Ks * cz) ≠ 0)
    (hne2 : ds ^ 2 * √Ds ≠ 0) (eBs : Bs = 1 + 2 * Ms * Ks / ds - Ks * cz)
    (eDs : Ds = Bs ^ 2 + 4 * Ks * cz) (ecr : cr = 2 * cz / (Bs + √Ds)) :
    deriv (fun ds ↦ 2 * cz / (1 + 2 * Ms * Ks / ds - Ks * cz + √((1 + 2 * Ms * Ks / ds - Ks * cz) ^ 2 + 4 * Ks * cz))) ds = 2 * Ms * Ks * cr / (ds ^ 2 * √Ds) := by
  subst ecr eDs eBs
  have hder : HasDerivAt (fun ds ↦ 2 * cz / (1 + 2 * Ms * Ks / ds - Ks * cz + √((1 + 2 * Ms * Ks / ds - Ks * cz) ^ 2 + 4 * Ks * cz))) _ ds :=
    (hasDerivAt_const _ (2 * cz)).fun_div (((((hasDerivAt_const _ (2 * Ms * Ks)).fun_div (hasDerivAt_id' _) (by positivity)).const_add 1).sub_const (Ks * cz)).fun_add (((((((hasDerivAt_const _ (2 * Ms * Ks)).fun_div (hasDerivAt_id' _) (by positivity)).const_add 1).sub_const (Ks * cz)).fun_pow 2).add_const (4 * Ks * cz)).sqrt (by positivity))) hne1
  rw [hder.deriv]
  grind

/-- With both walls on the Langmuir isotherm, the dissolved plus adsorbed solute per liquid volume is u+2·Ms·Ks·u/(ds·(1+Ks·u)). Its derivative with respect to u is 1+(2·Ms·Ks/ds)/(1+Ks·u)². -/
theorem deriv_total_solute_wrt_concentration (u Ks Ms ds : ℝ) (hu : 0 < u) (hKs : 0 < Ks) (hMs : 0 < Ms) (hds : 0 < ds) :
    deriv (fun u ↦ u + 2 * Ms * Ks * u / (ds * (1 + Ks * u))) u = 1 + 2 * Ms * Ks / ds / (1 + Ks * u) ^ 2 := by
  have hder : HasDerivAt (fun u ↦ u + 2 * Ms * Ks * u / (ds * (1 + Ks * u))) _ u :=
    (hasDerivAt_id' _).fun_add (((hasDerivAt_id' _).const_mul (2 * Ms * Ks)).fun_div ((((hasDerivAt_id' _).const_mul Ks).const_add 1).const_mul ds) (by positivity))
  rw [hder.deriv]
  field_simp
  ring

end SurfactantDepletionByWallAdsorptionIn
